import Mathlib

/-!
# Surface stiffness and surface stress of a strained crystal face

A flat crystal face at fixed temperature has an excess free energy per undeformed area that depends smoothly on the homogeneous in-plane strain. E1 and E2 are the strain components E_xx and E_yy, and G = 2E_xy. With a = E1 + E2 and w = E1 − E2 + iG, the second-order energy is ½Aa·a² + ½Bb·|w|² + a·Re(c*w) + ½Re(d*w²), where c = cr + i·ci and d = dr + i·di. G2 is this energy in terms of a and w, V2 its form in E1, E2 and G.

In a model, the surface is a sheet of thickness ts. Its elastic constants are lower than the bulk ones by the fraction bs, and its natural in-plane lengths are shorter by the fraction ms. The bulk in-plane stiffnesses at zero stress along the normal are q1 = Q₁₁, q2 = Q₂₂ and q3 = Q₁₂. The sheet's excess energy is taken relative to bulk of the same thickness.
-/

open Real

namespace SurfaceStiffnessAndSurfaceStressOf

/-- The second-order surface energy written in a and w equals a quadratic form in E1, E2 and G with stiffness constants K₁₁ = Aa + Bb + 2cr + dr, K₂₂ = Aa + Bb − 2cr + dr, K₁₂ = Aa − Bb − dr, K₆₆ = Bb − dr, K₁₆ = ci + di and K₂₆ = ci − di. -/
theorem second_order_surface_energy_in_strain_components (E1 E2 G Aa Bb cr ci dr di G2 V2 : ℝ)
    (eG2 : G2 = Aa * (E1 + E2) ^ 2 / 2 + Bb * ((E1 - E2) ^ 2 + G ^ 2) / 2 + (E1 + E2) * (cr * (E1 - E2) + ci * G) + (dr * ((E1 - E2) ^ 2 - G ^ 2) + 2 * di * (E1 - E2) * G) / 2)
    (eV2 : V2 = ((Aa + Bb + 2 * cr + dr) * E1 ^ 2 + (Aa + Bb - 2 * cr + dr) * E2 ^ 2 + 2 * (Aa - Bb - dr) * E1 * E2 + (Bb - dr) * G ^ 2 + 2 * (ci + di) * E1 * G + 2 * (ci - di) * E2 * G) / 2) :
    G2 = V2 := by
  subst eV2 eG2
  ring

/-- For the model sheet, the derivative of the excess energy with respect to E1 at zero strain, with E2 and G held at zero, is (1 − bs)·ts·ms·(q1 + q3). This is the surface stress component f_xx. -/
theorem model_sheet_surface_stress_xx (ts bs ms q1 q2 q3 : ℝ) (hts : 0 < ts) (hbs : 0 < bs) (hms : 0 < ms) (hq1 : 0 < q1)
    (hq2 : 0 < q2) (hq3 : 0 < q3) :
    deriv (fun E1 ↦ ts / 2 * ((1 - bs) * (q1 * (E1 + ms) ^ 2 + q2 * (0 + ms) ^ 2 + 2 * q3 * (E1 + ms) * (0 + ms)) - (q1 * E1 ^ 2 + q2 * 0 ^ 2 + 2 * q3 * E1 * 0))) 0 = (1 - bs) * ts * ms * (q1 + q3) := by
  have hder : HasDerivAt (fun E1 ↦ ts / 2 * ((1 - bs) * (q1 * (E1 + ms) ^ 2 + q2 * (0 + ms) ^ 2 + 2 * q3 * (E1 + ms) * (0 + ms)) - (q1 * E1 ^ 2 + q2 * 0 ^ 2 + 2 * q3 * E1 * 0))) _ 0 :=
    ((((((((hasDerivAt_id' _).add_const ms).fun_pow 2).const_mul q1).add_const (q2 * (0 + ms) ^ 2)).fun_add ((((hasDerivAt_id' _).add_const ms).const_mul (2 * q3)).mul_const (0 + ms))).const_mul (1 - bs)).fun_sub (((((hasDerivAt_id' _).fun_pow 2).const_mul q1).add_const (q2 * 0 ^ 2)).fun_add (((hasDerivAt_id' _).const_mul (2 * q3)).mul_const 0))).const_mul (ts / 2)
  rw [hder.deriv]
  ring

end SurfaceStiffnessAndSurfaceStressOf
